import Mathlib

/-!
# Net absorption and photon number along a ray in an illuminated semiconductor

An illuminated semiconductor film has one temperature and separate quasi-Fermi levels, Fn for conduction electrons and Fp for valence electrons. A valence level at energy e1 and a conduction level at e1 + Eph, where Eph is the photon energy, have the occupation probabilities f1 and f2. These are Fermi functions with the thermal energy t = kT (Boltzmann's constant times temperature).

Light travels through the film along a straight ray, and s is the path length covered. The net absorption coefficient aa (absorption minus stimulated emission) is uniform and positive. Nst is the mean photon number per mode at which spontaneous emission and net absorption balance. The ray starts without photons, and its mean photon number per mode after the path s is N(s) = Nst·(1 − exp(−aa·s)).
-/

open Real

namespace NetAbsorptionAndPhotonNumberAlong

/-- For the Fermi occupations f1 and f2, the occupation factor f1·(1 − f2) of upward transitions minus the factor f2·(1 − f1) of downward transitions equals f1 − f2. -/
theorem upward_minus_downward_occupation_factor (e1 Eph Fn Fp t f1 f2 : ℝ) (he1 : 0 < e1) (hEph : 0 < Eph) (hFn : 0 < Fn) (hFp : 0 < Fp)
    (ht : 0 < t) (ef1 : f1 = 1 / (exp ((e1 - Fp) / t) + 1))
    (ef2 : f2 = 1 / (exp ((e1 + Eph - Fn) / t) + 1)) :
    f1 * (1 - f2) - f2 * (1 - f1) = f1 - f2 := by
  subst ef2 ef1
  ring

/-- The photon number N(s) = Nst·(1 − exp(−aa·s)) satisfies the rate equation dN/ds = aa·(Nst − N) at every path length s > 0. -/
theorem ray_photon_number_satisfies_rate_equation (s aa Nst : ℝ) (hs : 0 < s) (haa : 0 < aa) (hNst : 0 < Nst) :
    deriv (fun s ↦ Nst * (1 - exp ((-aa) * s))) s = aa * (Nst - Nst * (1 - exp ((-aa) * s))) := by
  have hder : HasDerivAt (fun s ↦ Nst * (1 - exp ((-aa) * s))) _ s :=
    (((hasDerivAt_id' _).const_mul (-aa)).exp.const_sub 1).const_mul Nst
  rw [hder.deriv]
  ring

end NetAbsorptionAndPhotonNumberAlong
